import Mathlib

/-!
# The SiGe growth-rate maximum: dependence on the desorption and sticking exponents

Si₁₋ₓGeₓ grows in steady state from a hydride flux J. A molecule sticks with probability Sv², where v is the free-site fraction, deposits one atom and covers two sites with hydrogen. First-order desorption frees sites with rate constant k. With constant site density Nₛ, the hydrogen balance is v² = b(1 − v), where b = Nₛk/(2SJ). The model takes k = k₀·exp(a·x) and S = S₀·exp(−p·x), continued formally outside 0 ≤ x ≤ 1.

In the theorems, a > 0 is the desorption exponent, p > 0 is the sticking exponent, and r = p/a is their ratio; log is the natural logarithm. It is taken as given that, at fixed flux, temperature and atomic density, the growth rate as a function of x peaks at v* = 2a/(2a + p) and b* = 4a²/(p(2a + p)).
-/

open Real

namespace TheSigeGrowthRateMaximumDependence

/-- With the sticking exponent written as p = r·a, the balance parameter at the growth-rate maximum, b* = 4a²/(p(2a + p)), equals 4/(r(2 + r)). It depends on the two exponents only through their ratio r. -/
theorem peak_balance_parameter_in_terms_of_exponent_ratio (a r : ℝ) (ha : 0 < a) (hr : 0 < r) :
    4 * a ^ 2 / (r * a * (2 * a + r * a)) = 4 / (r * (2 + r)) := by
  field_simp

/-- At fixed sticking exponent p, the logarithmic derivative of b* with respect to the desorption exponent, a·d(ln b*)/da, equals 2 − v*, where v* = 2a/(2a + p) is the free-site fraction at the maximum. -/
theorem log_derivative_of_peak_balance_parameter_in_desorption_exponent (a p : ℝ) (ha : 0 < a) (hp : 0 < p) :
    a * deriv (fun a ↦ log (4 * a ^ 2 / (p * (2 * a + p)))) a = 2 - 2 * a / (2 * a + p) := by
  have hder : HasDerivAt (fun a ↦ log (4 * a ^ 2 / (p * (2 * a + p)))) _ a :=
    ((((hasDerivAt_id' _).fun_pow 2).const_mul 4).fun_div ((((hasDerivAt_id' _).const_mul 2).add_const p).const_mul p) (by positivity)).log (by positivity)
  rw [hder.deriv]
  field_simp
  ring

end TheSigeGrowthRateMaximumDependence
